import Mathlib

/-!
# Recombination A + B → 0: mean-field decay and the product of the local densities

Two species A and B diffuse with the same diffusion coefficient and annihilate in pairs. Their local densities are a and b, and each is lost by reaction at the rate k·a·b per unit volume, where k > 0 is the rate coefficient. Both species start with the same mean density n0 > 0. In the mean-field approximation both densities are taken as uniform and equal, so the density n of one species obeys dn/dt = −k·n². In the theorems, t is the time elapsed since the start of the reaction, and nmf = n0/(1 + k·n0·t) is the mean-field density of one species at that time. When the densities vary in space, the reaction term can be expressed through the total density a + b and the local surplus a − b of A over B.
-/

open Real

namespace RecombinationABMeanFieldDecay

/-- For t > 0, the time derivative of the mean-field density nmf = n0/(1 + k·n0·t) equals −k·nmf². -/
theorem mean_field_density_solves_second_order_rate_law (t k n0 nmf : ℝ) (ht : 0 < t) (hk : 0 < k) (hn0 : 0 < n0)
    (enmf : nmf = n0 / (1 + k * n0 * t)) :
    deriv (fun t ↦ n0 / (1 + k * n0 * t)) t = (-k) * nmf ^ 2 := by
  subst enmf
  have hder : HasDerivAt (fun t ↦ n0 / (1 + k * n0 * t)) _ t :=
    (hasDerivAt_const _ n0).fun_div (((hasDerivAt_id' _).const_mul (k * n0)).const_add 1) (by positivity)
  rw [hder.deriv]
  field_simp
  ring

/-- For positive local densities, the product a·b equals one quarter of the difference between the squared total density (a + b)² and the squared surplus (a − b)². -/
theorem density_product_from_total_and_surplus (a b : ℝ) (ha : 0 < a) (hb : 0 < b) :
    a * b = ((a + b) ^ 2 - (a - b) ^ 2) / 4 := by
  ring

end RecombinationABMeanFieldDecay
